import Mathlib

/-!
# Valley, spin and charge Hall response of hole-doped WSe₂

In hole-doped WSe₂, each valley τ = ±1 has two spin-split valence bands, modelled as massive Dirac cones. The upper band has spin s = τ and holds the holes; the lower has s = −τ and is full. Spin is conserved, the temperature is zero and only the intrinsic Hall response counts. In units of e²/h, the Hall conductivity J_y/Eₓ is τr/2 for the upper band and τ/2 for the lower. Here r = Δ/(2|μ|), with Δ the gap of the upper band's cone and μ the chemical potential from its midgap; r is the same in both valleys for the valley and spin sums. As a function of the hole density y of one valley, r = 1/√(1 + 8πuy), where u = ħ²/(m*Δ) and m* is the band-edge mass.
-/

open Real

namespace ValleySpinAndChargeHallResponse

/-- The Hall conductivities of the four valence bands, each weighted by its valley sign τ, add up to r + 1 in units of e²/h. -/
theorem valley_hall_sum_eq_r_add_one (r : ℝ) (hr : 0 < r) :
    (1 * r + 1 * 1 + (-1) * (-r) + (-1) * (-1)) / 2 = r + 1 := by
  ring

/-- The Hall conductivities of the four valence bands, each weighted by its spin sign s, add up to r − 1 in units of e²/h. -/
theorem spin_hall_sum_eq_r_sub_one (r : ℝ) (hr : 0 < r) :
    (1 * r + (-1) * 1 + (-1) * (-r) + 1 * (-1)) / 2 = r - 1 := by
  ring

/-- For the upper valence band in valley τ = +1, the derivative of the Hall conductivity r/2 (in units of e²/h) with respect to that valley's hole density y is −2πu at y = 0. -/
theorem upper_band_hall_slope_at_zero_hole_density (u : ℝ) (hu : 0 < u) (hne : √(1 + 8 * π * u * 0) ≠ 0) :
    deriv (fun y ↦ 1 / √(1 + 8 * π * u * y)) 0 / 2 = (-2) * π * u := by
  have hder : HasDerivAt (fun y ↦ 1 / √(1 + 8 * π * u * y)) _ 0 :=
    (hasDerivAt_const _ 1).fun_div ((((hasDerivAt_id' _).const_mul (8 * π * u)).const_add 1).sqrt (by positivity)) (by positivity)
  rw [hder.deriv]
  simp
  ring

end ValleySpinAndChargeHallResponse
